import Mathlib

/-!
# Hole g-factor of a lead-halide perovskite nanocrystal

A hole is confined in a spherical lead-halide perovskite nanocrystal in a weak magnetic field. An eight-band model couples an s-like valence band to p-like conduction bands; free-electron kinetic terms and remote bands are dropped, the free-spin g-factor is 2, and the s-like envelope vanishes at the surface.

The hole's quantisation energy is u, the bulk gap eg, the spin-orbit splitting of the conduction band ds and the Kane energy ep. The inverse energies are au = 1/(eg + u) and bu = 1/(eg + ds + u); as0 and bs0 are their values at u = 0.

In the hole ground state, wu is the weight of the p-like components divided by that of the s-like ones, and su is the same ratio for their contributions to ⟨σ_z⟩, with σ_z the Pauli spin matrix. The hole g-factor is gRu if the state is taken as purely s-like, and gFu with the p-like components included.
-/

open Real

namespace HoleGFactorOfALead

/-- If the hole g-factor with p-like components is (gRu + 2·su)/(1 + wu), it equals 2 − [(2·ep/3)·(au − bu) + 16·u·(au − bu)²/(9·(au + 2·bu))]/(1 + wu). -/
theorem hole_g_factor_with_p_like_components (u eg ds ep au bu gRu su wu gFu : ℝ) (hu : 0 < u) (heg : 0 < eg) (hds : 0 < ds)
    (hep : 0 < ep) (eau : au = 1 / (eg + u)) (ebu : bu = 1 / (eg + ds + u))
    (egRu : gRu = 2 - 2 * ep / 3 * (au - bu))
    (esu : su = u * (au ^ 2 + 16 * au * bu + 10 * bu ^ 2) / (9 * (au + 2 * bu)))
    (ewu : wu = u * (au ^ 2 + 2 * bu ^ 2) / (au + 2 * bu))
    (egFu : gFu = (gRu + 2 * su) / (1 + wu)) :
    gFu = 2 - (2 * ep / 3 * (au - bu) + 16 * u * (au - bu) ^ 2 / (9 * (au + 2 * bu))) / (1 + wu) := by
  subst egFu ewu esu egRu ebu eau
  field_simp
  ring

/-- The derivative of the purely s-like hole g-factor with respect to the quantisation energy u, taken at u = 0, is (2·ep/3)·(as0² − bs0²). -/
theorem initial_slope_of_purely_s_like_hole_g_factor (eg ds ep as0 bs0 : ℝ) (heg : 0 < eg) (hds : 0 < ds) (hep : 0 < ep) (hne : eg + 0 ≠ 0)
    (hne1 : eg + ds + 0 ≠ 0) (eas0 : as0 = 1 / eg) (ebs0 : bs0 = 1 / (eg + ds)) :
    deriv (fun u ↦ 2 - 2 * ep / 3 * (1 / (eg + u) - 1 / (eg + ds + u))) 0 = 2 * ep / 3 * (as0 ^ 2 - bs0 ^ 2) := by
  subst ebs0 eas0
  have hder : HasDerivAt (fun u ↦ 2 - 2 * ep / 3 * (1 / (eg + u) - 1 / (eg + ds + u))) _ 0 :=
    ((((hasDerivAt_const _ 1).fun_div ((hasDerivAt_id' _).const_add eg) (by positivity)).fun_sub ((hasDerivAt_const _ 1).fun_div ((hasDerivAt_id' _).const_add (eg + ds)) (by positivity))).const_mul (2 * ep / 3)).const_sub 2
  rw [hder.deriv]
  field_simp
  ring

end HoleGFactorOfALead
